import Mathlib

/-!
# Bias of a diameter scan on a wafer with a parabolic thickness profile

A film of uniform initial thickness Hs on a wafer of radius R is etched, without clearing, for time ts at the local rate vs·(1−bs·s²). Here s = r/R is the relative radius, vs the centre rate and bs the fractional rate drop from centre to rim. A scan averages the remaining thickness over equally weighted, uniformly spaced sites placed symmetrically along a diameter, the outermost at radius ρR. Both z and n denote the number of sites; js is the site index, counted from the centre in unit steps (half-integer for even counts). The scan mean of s² is ms = ρ²(n+1)/(3(n−1)), whereas its area mean is 1/2, so the scan's bias is ms−1/2 times the rim-minus-centre thickness. A run-to-run controller adds to the etch time the gain gs times the noise-free scan mean's excess over the target thickness Ts.
-/

open Real

namespace BiasOfADiameterScanOn

/-- The film remaining after the etch has the form t₀·(1 + a·s²), with centre thickness t₀ = Hs − vs·ts, assumed nonzero, and a = bs·vs·ts/t₀. -/
theorem etched_film_has_parabolic_profile (s Hs vs ts bs : ℝ) (hs : 0 < s) (hHs : 0 < Hs) (hvs : 0 < vs) (hts : 0 < ts)
    (hbs : 0 < bs) (hne : Hs - vs * ts ≠ 0) :
    Hs - vs * ts * (1 - bs * s ^ 2) = (Hs - vs * ts) * (1 + bs * vs * ts / (Hs - vs * ts) * s ^ 2) := by
  field_simp
  ring

/-- The difference of the cubes of js + 1/2 and js − 1/2, half a step either side of a site index, is 3·js² + 1/4. -/
theorem half_step_difference_of_cubes (js : ℝ) :
    (js + 1 / 2) ^ 3 - (js - 1 / 2) ^ 3 = 3 * js ^ 2 + 1 / 4 := by
  ring

/-- The difference of the fifth powers of js + 1/2 and js − 1/2 is 5·js⁴ + (5/2)·js² + 1/16. -/
theorem half_step_difference_of_fifth_powers (js : ℝ) :
    (js + 1 / 2) ^ 5 - (js - 1 / 2) ^ 5 = 5 * js ^ 4 + 5 * js ^ 2 / 2 + 1 / 16 := by
  ring

/-- With the means of js² and js⁴ over z sites taken as M₂ = (z² − 1)/12 and M₄ = (z² − 1)(3z² − 7)/240, the variance M₄ − M₂² of the squared site index equals (z² − 1)(z² − 4)/180. -/
theorem variance_of_squared_site_index_factorises (z : ℝ) (hz : 0 < z) :
    (z ^ 2 - 1) * (3 * z ^ 2 - 7) / 240 - ((z ^ 2 - 1) / 12) ^ 2 = (z ^ 2 - 1) * (z ^ 2 - 4) / 180 := by
  ring

/-- For end sites on the rim (ρ = 1) and n ≠ 1, the scan mean of s², taken as (n + 1)/(3(n − 1)), minus the area mean 1/2 equals −(n − 5)/(6(n − 1)). -/
theorem bias_factor_with_end_sites_on_rim (n : ℝ) (hn : 0 < n) (hne : 3 * (n - 1) ≠ 0) (hne1 : 6 * (n - 1) ≠ 0) :
    (n + 1) / (3 * (n - 1)) - 1 / 2 = (-(n - 5)) / (6 * (n - 1)) := by
  grind

/-- For n ≠ 1, inserting ρ² = 3(n − 1)/(2(n + 1)) into the scan mean of s², ρ²(n + 1)/(3(n − 1)), gives the area value 1/2. -/
theorem scan_span_giving_zero_bias (n : ℝ) (hn : 0 < n) (hne : 3 * (n - 1) ≠ 0) :
    3 * (n - 1) / (2 * (n + 1)) * (n + 1) / (3 * (n - 1)) = 1 / 2 := by
  grind

/-- One controller update of the etch time multiplies the deviation of the scan mean Hs − vs·ts·(1 − bs·ms) from the target Ts by the factor 1 − gs·vs·(1 − bs·ms). -/
theorem controller_step_scales_scan_error (Hs vs ts gs Ts bs ms : ℝ) (hHs : 0 < Hs) (hvs : 0 < vs) (hts : 0 < ts) (hgs : 0 < gs)
    (hTs : 0 < Ts) (hbs : 0 < bs) (hms : 0 < ms) :
    Hs - vs * (ts + gs * (Hs - vs * ts * (1 - bs * ms) - Ts)) * (1 - bs * ms) - Ts = (1 - gs * vs * (1 - bs * ms)) * (Hs - vs * ts * (1 - bs * ms) - Ts) := by
  ring

end BiasOfADiameterScanOn
